import Mathlib

/-!
# Algebraic steps of the low-energy Compton theorem for a spin-1/2 particle

A photon of energy ω scatters forward off a resting spin-1/2 particle with mass M, charge Ze and anomalous magnetic moment kap; x = ω/M and ħ = c = 1. The amplitude f₁ε′*·ε + if₂σ·(ε′*×ε), with polarisations ε and ε′, is taken at order e² = 4πα, for ω far below M and all excitation energies.

The nonrelativistic QED Hamiltonian contains the Fermi term −cF·eσ·B/(2M) and the spin-orbit term −cS·eσ·(E×Π−Π×E)/(8M²), where Π is the kinetic momentum. The following is taken as given. The magnetic moment fixes cF = Z + kap, and Lorentz invariance fixes cS = Z + 2·kap. Two one-photon vertices, with absorption first, contribute with the factor g(x) = (cF − cS·x/4)²/(1 − x/2). Both time orderings and the two-photon vertex together give f₂ = αω(Z·cS − cF²)/(2M²) to first order in ω.
-/

open Real

namespace AlgebraicStepsOfTheLowEnergy

/-- The derivative with respect to x of the factor g(x) = (cF − cS·x/4)²/(1 − x/2) at x = 0 is cF(cF − cS)/2. -/
theorem direct_ordering_factor_deriv_at_zero (cF cS : ℝ) :
    deriv (fun x ↦ (cF - cS * x / 4) ^ 2 / (1 - x / 2)) 0 = cF * (cF - cS) / 2 := by
  have hder : HasDerivAt (fun x ↦ (cF - cS * x / 4) ^ 2 / (1 - x / 2)) _ 0 :=
    (((((hasDerivAt_id' _).const_mul cS).div_const 4).const_sub cF).fun_pow 2).fun_div (((hasDerivAt_id' _).div_const 2).const_sub 1) (by positivity)
  rw [hder.deriv]
  ring

/-- With cF = Z + kap and cS = Z + 2·kap, the combination Z·cS − cF² in the spin amplitude f₂ equals −kap², whatever the charge number Z. -/
theorem spin_coefficient_eq_neg_anomalous_moment_sq (Z kap : ℝ) :
    Z * (Z + 2 * kap) - (Z + kap) ^ 2 = -kap ^ 2 := by
  ring

/-- For unit charge, where cS = 2·cF − 1, the combination cS − cF² equals −(cF − 1)². -/
theorem spin_coefficient_for_unit_charge (cF : ℝ) :
    2 * cF - 1 - cF ^ 2 = -(cF - 1) ^ 2 := by
  ring

/-- For a neutral particle, where cF = kap and cS = 2·kap, the factor g(x) equals kap²(1 − x/2) for x > 0 with 1 − x/2 ≠ 0. -/
theorem direct_ordering_factor_for_neutral_particle (kap x : ℝ) (hx : 0 < x) (hne : 1 - x / 2 ≠ 0) :
    (kap - 2 * kap * x / 4) ^ 2 / (1 - x / 2) = kap ^ 2 * (1 - x / 2) := by
  grind

end AlgebraicStepsOfTheLowEnergy
